import Mathlib

/-!
# Oxygen depletion along a wafer boat with shrinking total gas flow

O₂ mixed with an inert diluent flows along a boat of identical, evenly spaced silicon wafers at constant total pressure. The gas is well mixed across the tube, axial diffusion is neglected, and Si + O₂ → SiO₂ releases no gas. Uniform oxide growth consumes the same molar amount q of O₂ per unit length and time everywhere. F0 is the inlet molar flow of O₂, x is the inlet O₂ mole fraction, and s is the distance from the inlet divided by F0/q, the length that would consume all the O₂. The O₂ flow is then F0(1 − s), and the diluent flow is constant at F0(1/x − 1). The O₂ partial pressure p is proportional to the O₂ mole fraction, so its ratio to the inlet value p₀ is (1 − s)/(1 − x·s). The function log is the natural logarithm.
-/

open Real

namespace OxygenDepletionAlongAWaferBoat

/-- The O₂ mole fraction at position s, the O₂ flow divided by the sum of the O₂ and diluent flows, equals x(1 − s)/(1 − x·s). -/
theorem oxygen_mole_fraction_along_boat (F0 s x : ℝ) (hF0 : 0 < F0) (hs : 0 < s) (hx : 0 < x)
    (hne : F0 * (1 - s) + F0 * (1 / x - 1) ≠ 0) (hne1 : 1 - x * s ≠ 0) :
    F0 * (1 - s) / (F0 * (1 - s) + F0 * (1 / x - 1)) = x * (1 - s) / (1 - x * s) := by
  field_simp
  ring

/-- At the inlet, s = 0, the derivative of ln(p/p₀) = ln((1 − s)/(1 − x·s)) with respect to s is −(1 − x). -/
theorem inlet_slope_of_log_oxygen_pressure_ratio (x : ℝ) (hx : 0 < x) (hne : 1 - x * 0 ≠ 0) :
    deriv (fun s ↦ log ((1 - s) / (1 - x * s))) 0 = -(1 - x) := by
  have hder : HasDerivAt (fun s ↦ log ((1 - s) / (1 - x * s))) _ 0 :=
    (((hasDerivAt_id' _).const_sub 1).fun_div (((hasDerivAt_id' _).const_mul x).const_sub 1) (by positivity)).log (by positivity)
  rw [hder.deriv]
  ring

end OxygenDepletionAlongAWaferBoat
